import Mathlib

/-!
# Depletion of nuclei near the faces of a crystallising film

An amorphous silicon-germanium film crystallises by random nucleation at a steady rate I per amorphous volume and isotropic growth at constant speed v; its faces add no nuclei. Lengths are in units of ℓ = (v/I)^(1/4): w is the film thickness, z a point's depth, r = vt/ℓ the growth radius at time t, and u = z/r. The point is still amorphous with probability exp(−W), where W is the volume of a sphere about it, clipped by the film, integrated over the radius from 0 to r. Without clipping, W = πr⁴/3. A face at distance a < r subtracts the cap term C(a) = π(r − a)³(r + a)/6. The theorems take these expressions as given and rearrange them. The first describes W for 0 < z < w < r; the second describes W for u < 1 with only one face within reach.
-/

open Real

namespace DepletionOfNucleiNearTheFaces

/-- With the cap terms of both faces subtracted, the terms in r⁴ cancel: πr⁴/3 − C(z) − C(w − z) equals πwr³/3 − π[z³ + (w − z)³]r/3 + π[z⁴ + (w − z)⁴]/6. -/
theorem two_cap_exponent_is_cubic_in_radius (r z w : ℝ) (hr : 0 < r) (hz : 0 < z) (hw : 0 < w) :
    π * r ^ 4 / 3 - π * (r - z) ^ 3 * (r + z) / 6 - π * (r - w + z) ^ 3 * (r + w - z) / 6 = π * w * r ^ 3 / 3 - π * (z ^ 3 + (w - z) ^ 3) * r / 3 + π * (z ^ 4 + (w - z) ^ 4) / 6 := by
  ring

/-- With the cap term of one face at distance ur subtracted, πr⁴/3 − C(ur) equals the bulk value πr⁴/3 times the factor 1 − (1 − u)³(1 + u)/2, which depends on u alone. -/
theorem one_cap_exponent_is_bulk_value_times_depth_factor (r u : ℝ) (hr : 0 < r) (hu : 0 < u) :
    π * r ^ 4 / 3 - π * (r - u * r) ^ 3 * (r + u * r) / 6 = π * r ^ 4 * (1 - (1 - u) ^ 3 * (1 + u) / 2) / 3 := by
  ring

end DepletionOfNucleiNearTheFaces
